import Mathlib

/-!
# Thermal lag of a wafer behind a steadily heated susceptor

A susceptor whose temperature rises at the constant rate b heats a wafer across a gas gap by conduction and radiation. The wafer's other face is insulated. Tm is the mean of the susceptor and wafer temperatures, and Dd is the susceptor temperature minus the wafer temperature. This difference is called the lag.

The wafer has density rho, specific heat cp, thickness d and thermal conductivity kk, all constant. The net heat flux into it is taken as GG times the lag at the heated face, with GG constant. For a wafer of uniform temperature, D0 is the lag at time zero, lagt the lag at time t, and tau = rho·cp·d/GG the relaxation time. For a wafer with an internal temperature gradient, z is the depth measured from the heated face, and the function of z is the lag at that depth in steady drift.
-/

open Real

namespace ThermalLagOfAWaferBehind

/-- The difference between the fourth powers of the susceptor and wafer temperatures equals 4 Tm³ Dd + Tm Dd³. -/
theorem fourth_power_difference_from_mean_and_lag (Tm Dd : ℝ) (hTm : 0 < Tm) (hDd : 0 < Dd) :
    (Tm + Dd / 2) ^ 4 - (Tm - Dd / 2) ^ 4 = 4 * Tm ^ 3 * Dd + Tm * Dd ^ 3 := by
  ring

/-- The given exponential formula for the lag of a uniform wafer has the time derivative b − lagt/tau. -/
theorem transient_lag_satisfies_rate_equation (t tau b D0 lagt : ℝ) (ht : 0 < t) (htau : 0 < tau) (hb : 0 < b) (hD0 : 0 < D0)
    (elagt : lagt = D0 * exp ((-t) / tau) + b * tau * (1 - exp ((-t) / tau))) :
    deriv (fun t ↦ D0 * exp ((-t) / tau) + b * tau * (1 - exp ((-t) / tau))) t = b - lagt / tau := by
  subst elagt
  have hder : HasDerivAt (fun t ↦ D0 * exp ((-t) / tau) + b * tau * (1 - exp ((-t) / tau))) _ t :=
    (((hasDerivAt_id' _).fun_neg.div_const tau).exp.const_mul D0).fun_add ((((hasDerivAt_id' _).fun_neg.div_const tau).exp.const_sub 1).const_mul (b * tau))
  rw [hder.deriv]
  field_simp
  ring

/-- For the steady lag profile, the wafer's conductivity times the depth derivative of the lag at the heated face equals GG times the lag there. -/
theorem steady_profile_satisfies_heated_face_condition (b d kk GG rho cp : ℝ) (hb : 0 < b) (hd : 0 < d) (hkk : 0 < kk) (hGG : 0 < GG)
    (hrho : 0 < rho) (hcp : 0 < cp) :
    kk * deriv (fun z ↦ rho * cp * d * b / GG + rho * cp * b * (d * z - z ^ 2 / 2) / kk) 0 = GG * (rho * cp * d * b / GG + rho * cp * b * (d * 0 - 0 ^ 2 / 2) / kk) := by
  have hder : HasDerivAt (fun z ↦ rho * cp * d * b / GG + rho * cp * b * (d * z - z ^ 2 / 2) / kk) _ 0 :=
    (((((hasDerivAt_id' _).const_mul d).fun_sub (((hasDerivAt_id' _).fun_pow 2).div_const 2)).const_mul (rho * cp * b)).div_const kk).const_add (rho * cp * d * b / GG)
  rw [hder.deriv]
  field_simp
  ring

/-- The depth derivative of the steady lag profile is zero at the insulated face, z = d. -/
theorem steady_profile_has_zero_slope_at_insulated_face (b d kk GG rho cp : ℝ) (hb : 0 < b) (hd : 0 < d) (hkk : 0 < kk) (hGG : 0 < GG)
    (hrho : 0 < rho) (hcp : 0 < cp) :
    deriv (fun z ↦ rho * cp * d * b / GG + rho * cp * b * (d * z - z ^ 2 / 2) / kk) d = 0 := by
  have hder : HasDerivAt (fun z ↦ rho * cp * d * b / GG + rho * cp * b * (d * z - z ^ 2 / 2) / kk) _ d :=
    (((((hasDerivAt_id' _).const_mul d).fun_sub (((hasDerivAt_id' _).fun_pow 2).div_const 2)).const_mul (rho * cp * b)).div_const kk).const_add (rho * cp * d * b / GG)
  rw [hder.deriv]
  ring

end ThermalLagOfAWaferBehind
